import Mathlib

/-!
# Linear mixing of the Kohn-Sham density: optimal step and Kerker factor

Linear mixing of the Kohn-Sham density with step a multiplies each error mode, to first order, by 1−aλ, where λ is its dielectric-matrix eigenvalue. The smallest and largest eigenvalues are la and lb, both positive; lb/la is the condition number κ, and 2/(la+lb) is the optimal step.

In an unpolarised electron gas at zero temperature, x = q/(2k_F) is the wave number over twice the Fermi wave number, Pq is the dimensionless Lindhard function (1 at q=0), and bb = k_TF²/(4k_F²), with k_TF the Thomas-Fermi wave number. The charge eigenvalue is 1+bb·Pq/x²; Kerker preconditioning multiplies it by x²/(x²+bb).

The symbol t is 3S, where the Stoner product S is the exchange-correlation spin coupling times the Fermi-level density of states. Spin eigenvalues lie between 1−S (uniform mode) and 1.
-/

open Real

namespace LinearMixingOfTheKohnSham

/-- At the step a = 2/(la+lb), the error multiplier 1 − a·la of the mode with the smallest eigenvalue equals (κ−1)/(κ+1), where κ = lb/la. -/
theorem smallest_eigenvalue_multiplier_at_optimal_step (la lb : ℝ) (hla : 0 < la) (hlb : 0 < lb) :
    1 - 2 * la / (la + lb) = (lb / la - 1) / (lb / la + 1) := by
  field_simp
  ring

/-- At the step a = 2/(la+lb), the quantity a·lb − 1, which is minus the error multiplier of the mode with the largest eigenvalue, equals (κ−1)/(κ+1), where κ = lb/la. -/
theorem negated_largest_eigenvalue_multiplier_at_optimal_step (la lb : ℝ) (hla : 0 < la) (hlb : 0 < lb) :
    2 * lb / (la + lb) - 1 = (lb / la - 1) / (lb / la + 1) := by
  field_simp
  ring

/-- The Kerker factor x²/(x²+bb) times the charge eigenvalue 1 + bb·Pq/x² equals 1 − bb(1−Pq)/(x²+bb), for positive x, Pq and bb. -/
theorem kerker_preconditioned_charge_eigenvalue (x Pq bb : ℝ) (hx : 0 < x) (hPq : 0 < Pq) (hbb : 0 < bb) :
    x ^ 2 / (x ^ 2 + bb) * (1 + bb * Pq / x ^ 2) = 1 - bb * (1 - Pq) / (x ^ 2 + bb) := by
  field_simp
  ring

/-- For a positive Stoner product S = t/3 different from 2 and the step a = 2/(2−S), the error multiplier 1 − a(1−S) of the uniform spin mode equals S/(2−S). -/
theorem uniform_spin_mode_multiplier (t : ℝ) (ht : 0 < t) (hne : 2 - t / 3 ≠ 0) :
    1 - 2 * (1 - t / 3) / (2 - t / 3) = t / 3 / (2 - t / 3) := by
  grind

end LinearMixingOfTheKohnSham
